import Mathlib

/-!
# Thickness ratio of Pt₂Si and PtSi layers growing under diffusion control

A Pt film reacts with silicon to form the planar stack Pt/Pt₂Si/PtSi/Si. Both silicides grow from zero thickness under diffusion control, with Pt and Si unexhausted. Pt crosses Pt₂Si (thickness x₁) with constant transport coefficient Ka; Si crosses PtSi (thickness xb) with constant transport coefficient Kb. With ws the volume per formula unit of Pt₂Si divided by that of PtSi, and t the time, the model's growth rates are

dx₁/dt = Ka/x₁ − ws·Kb/xb,
dxb/dt = −Ka/(ws·x₁) + 2·Kb/xb.

The thickness ratio is rs = x₁/xb, so x₁ appears as rs·xb, and u = rs/ws is the scaled ratio. Parabolic growth at constant ratio requires dx₁/dt = rs·dxb/dt and gives x₁² = 2·Ka·t·u/(2u + 1). All variables in the theorems are positive.
-/

open Real

namespace ThicknessRatioOfPtSiAnd

/-- With the model's growth rates inserted, the difference rs·dxb/dt − dx₁/dt, multiplied by the Pt₂Si thickness rs·xb, equals the quadratic 2·Kb·rs² + (ws·Kb − Ka/ws)·rs − Ka in the thickness ratio. -/
theorem growth_rate_mismatch_eq_quadratic_in_ratio (ws Ka Kb rs xb : ℝ) (hws : 0 < ws) (hKa : 0 < Ka) (hKb : 0 < Kb) (hrs : 0 < rs)
    (hxb : 0 < xb) :
    rs * xb * (rs * ((-Ka) / (ws * rs * xb) + 2 * Kb / xb) - (Ka / (rs * xb) - ws * Kb / xb)) = 2 * Kb * rs ^ 2 + (ws * Kb - Ka / ws) * rs - Ka := by
  field_simp
  ring

/-- If the Pt transport coefficient is Ka = Kb·ws²·u(2u + 1)/(u + 1), then the thickness ratio rs = ws·u satisfies the constant-ratio condition 2·Kb·rs² + (ws·Kb − Ka/ws)·rs = Ka. -/
theorem scaled_ratio_solves_constant_ratio_quadratic (u ws Kb : ℝ) (hu : 0 < u) (hws : 0 < ws) (hKb : 0 < Kb) :
    2 * Kb * (ws * u) ^ 2 + (ws * Kb - Kb * ws ^ 2 * u * (2 * u + 1) / (u + 1) / ws) * (ws * u) = Kb * ws ^ 2 * u * (2 * u + 1) / (u + 1) := by
  field_simp
  ring

/-- For u > 0, the factor u/(2u + 1) in the squared Pt₂Si thickness has derivative 1/(2u + 1)² with respect to the scaled ratio u. -/
theorem deriv_pt2si_squared_thickness_factor (u : ℝ) (hu : 0 < u) :
    deriv (fun u ↦ u / (2 * u + 1)) u = 1 / (2 * u + 1) ^ 2 := by
  have hder : HasDerivAt (fun u ↦ u / (2 * u + 1)) _ u :=
    (hasDerivAt_id' _).fun_div (((hasDerivAt_id' _).const_mul 2).add_const 1) (by positivity)
  rw [hder.deriv]
  ring

end ThicknessRatioOfPtSiAnd
